import Mathlib

/-!
# Platinum island density on SiO₂ for instantaneous and gradual release

Ligand combustion frees n₀ Pt atoms per area on SiO₂. Adatoms move with diffusivity D and do not desorb; dimers and larger islands are stable and immobile; all capture numbers equal σ. The adatom and island densities divided by n₀ are u and v.

Without a source, the mean-field equations are du/dτ = −2u−v and dv/dτ = u, where dτ = σDn₀u·dt. Here tau is τ, and initially u = a, v = b.

For first-order release with time constant tᵣ, y = t/tᵣ is the scaled time, r = exp(−y) the unreleased fraction, th = 1−r the released fraction, w = u+r the fraction outside islands, and ep = σDn₀tᵣ. Unreleased Pt neither moves nor captures adatoms. Then dw/dy = −ep·(2u²+uv) and dv/dy = ep·u².

Define G(w,v) = (w+v)·exp(−w/(w+v)) and V = y−th−th²/2; Vs stands for the value of V.
-/

open Real

namespace PlatinumIslandDensityOnSioFor

/-- The densities u = [a − (a+b)τ]·exp(−τ) and v = [b + (a+b)τ]·exp(−τ) satisfy the source-free adatom equation du/dτ = −2u − v. -/
theorem source_free_adatom_density_solves_rate_equation (tau a b : ℝ) (htau : 0 < tau) (ha : 0 < a) (hb : 0 < b) :
    deriv (fun tau ↦ (a - (a + b) * tau) * exp (-tau)) tau = (-2) * (a - (a + b) * tau) * exp (-tau) - (b + (a + b) * tau) * exp (-tau) := by
  have hder : HasDerivAt (fun tau ↦ (a - (a + b) * tau) * exp (-tau)) _ tau :=
    (((hasDerivAt_id' _).const_mul (a + b)).const_sub a).fun_mul (hasDerivAt_id' _).fun_neg.exp
  rw [hder.deriv]
  ring

/-- The densities u = [a − (a+b)τ]·exp(−τ) and v = [b + (a+b)τ]·exp(−τ) satisfy the source-free island equation dv/dτ = u. -/
theorem source_free_island_density_solves_rate_equation (tau a b : ℝ) (htau : 0 < tau) (ha : 0 < a) (hb : 0 < b) :
    deriv (fun tau ↦ (b + (a + b) * tau) * exp (-tau)) tau = (a - (a + b) * tau) * exp (-tau) := by
  have hder : HasDerivAt (fun tau ↦ (b + (a + b) * tau) * exp (-tau)) _ tau :=
    (((hasDerivAt_id' _).const_mul (a + b)).const_add b).fun_mul (hasDerivAt_id' _).fun_neg.exp
  rw [hder.deriv]
  ring

/-- At τ = a/(a+b), where the adatoms are used up, the source-free scaled island density equals G(a,b) = (a+b)·exp(−a/(a+b)). -/
theorem island_density_at_adatom_exhaustion (a b : ℝ) (ha : 0 < a) (hb : 0 < b) :
    (b + (a + b) * (a / (a + b))) * exp (-(a / (a + b))) = (a + b) * exp ((-a) / (a + b)) := by
  field_simp
  ring

/-- The scaled final island density G(w,v) for immediate release of all remaining Pt has the partial derivative ∂G/∂w = x·exp(−x), with x = w/(w+v). -/
theorem final_density_deriv_fraction_outside_islands (w v : ℝ) (hw : 0 < w) (hv : 0 < v) :
    deriv (fun w ↦ (w + v) * exp ((-w) / (w + v))) w = w / (w + v) * exp ((-w) / (w + v)) := by
  have hder : HasDerivAt (fun w ↦ (w + v) * exp ((-w) / (w + v))) _ w :=
    ((hasDerivAt_id' _).add_const v).fun_mul ((hasDerivAt_id' _).fun_neg.fun_div ((hasDerivAt_id' _).add_const v) (by positivity)).exp
  rw [hder.deriv]
  field_simp
  ring

/-- The partial derivative of G(w,v) with respect to the scaled island density is ∂G/∂v = (1+x)·exp(−x), with x = w/(w+v). -/
theorem final_density_deriv_island_density (w v : ℝ) (hw : 0 < w) (hv : 0 < v) :
    deriv (fun v ↦ (w + v) * exp ((-w) / (w + v))) v = (1 + w / (w + v)) * exp ((-w) / (w + v)) := by
  have hder : HasDerivAt (fun v ↦ (w + v) * exp ((-w) / (w + v))) _ v :=
    ((hasDerivAt_id' _).const_add w).fun_mul ((hasDerivAt_const _ (-w)).fun_div ((hasDerivAt_id' _).const_add w) (by positivity)).exp
  rw [hder.deriv]
  field_simp
  ring

/-- With u = w − r and x = w/(w+v), the chain-rule expression for dG/dy, −ep·(2u² + uv)·∂G/∂w + ep·u²·∂G/∂v, equals −ep·u·v·r·exp(−x)/(w+v). -/
theorem final_density_rate_under_gradual_release (w v r ep : ℝ) (hw : 0 < w) (hv : 0 < v) (hr : 0 < r) (hep : 0 < ep) :
    (-ep) * (2 * (w - r) ^ 2 + (w - r) * v) * deriv (fun w ↦ (w + v) * exp ((-w) / (w + v))) w + ep * (w - r) ^ 2 * deriv (fun v ↦ (w + v) * exp ((-w) / (w + v))) v = (-ep) * (w - r) * v * r * exp ((-w) / (w + v)) / (w + v) := by
  have hder1 : HasDerivAt (fun w ↦ (w + v) * exp ((-w) / (w + v))) _ w :=
    ((hasDerivAt_id' _).add_const v).fun_mul ((hasDerivAt_id' _).fun_neg.fun_div ((hasDerivAt_id' _).add_const v) (by positivity)).exp
  have hder2 : HasDerivAt (fun v ↦ (w + v) * exp ((-w) / (w + v))) _ v :=
    ((hasDerivAt_id' _).const_add w).fun_mul ((hasDerivAt_const _ (-w)).fun_div ((hasDerivAt_id' _).const_add w) (by positivity)).exp
  rw [hder1.deriv, hder2.deriv]
  field_simp
  ring

/-- With u = w − r and x = w/(w+v), the two forms ep·u·exp(−x)·[u − x(u+v)] and −ep·u·v·r·exp(−x)/(w+v) of the rate dG/dy are equal. -/
theorem final_density_rate_forms_agree (w v r ep : ℝ) (hw : 0 < w) (hv : 0 < v) (hr : 0 < r) (hep : 0 < ep) :
    ep * (w - r) * exp ((-w) / (w + v)) * (w - r - w / (w + v) * (w - r + v)) = (-ep) * (w - r) * v * r * exp ((-w) / (w + v)) / (w + v) := by
  field_simp
  ring

/-- When u = th − 2·ep·Vs and v = ep·Vs are inserted into the rate dw/dy = −ep·(2u² + uv), its derivative with respect to ep at ep = 0, for fixed th and Vs, is −2·th². -/
theorem adatom_loss_term_first_order_coefficient (Vs th : ℝ) (hVs : 0 < Vs) (hth : 0 < th) :
    deriv (fun ep ↦ (-ep) * (2 * (th - 2 * ep * Vs) ^ 2 + (th - 2 * ep * Vs) * ep * Vs)) 0 = (-2) * th ^ 2 := by
  have hder : HasDerivAt (fun ep ↦ (-ep) * (2 * (th - 2 * ep * Vs) ^ 2 + (th - 2 * ep * Vs) * ep * Vs)) _ 0 :=
    (hasDerivAt_id' _).fun_neg.fun_mul (((((((hasDerivAt_id' _).const_mul 2).mul_const Vs).const_sub th).fun_pow 2).const_mul 2).fun_add ((((((hasDerivAt_id' _).const_mul 2).mul_const Vs).const_sub th).fun_mul (hasDerivAt_id' _)).mul_const Vs))
  rw [hder.deriv]
  ring

end PlatinumIslandDensityOnSioFor
